import Mathlib

/-!
# First-order desorption with coverage-controlled heating

An adsorbed layer desorbs by first-order kinetics with a constant prefactor ν and no readsorption. Its coverage θ is relative to the initial coverage, and its molar desorption energy is Ea − wa·θ. Ea is thus the desorption energy at zero coverage, wa its decrease from zero to initial coverage, and ga the gas constant. The ratio of desorption energy to ga·T is called y.

The heater follows the coverage, dT/dt = ba·θ, which gives T·dy/dT = K·exp(−y) − y with K = ν·wa/(ga·ba). The stationary value of y is ya, so K = ya·exp(ya).

t is the time and ths the coverage at time t. In the theorem on the coverage slope, x is the temperature in a fixed unit and yx the value of y there; in the theorem on the stationary ratio, x is y itself.
-/

open Real

namespace FirstOrderDesorptionWithCoverageControlled

/-- For the example coverage θ = exp(−x) at temperature x, the coverage lost per unit temperature equals ga/wa times the sum of y and x·dy/dx. -/
theorem coverage_slope_from_energy_ratio_for_exponential_coverage (x Ea wa ga yx : ℝ) (hx : 0 < x) (hEa : 0 < Ea) (hwa : 0 < wa) (hga : 0 < ga)
    (eyx : yx = (Ea - wa * exp (-x)) / (ga * x)) :
    -deriv (fun x ↦ exp (-x)) x = ga / wa * (yx + x * deriv (fun x ↦ (Ea - wa * exp (-x)) / (ga * x)) x) := by
  subst eyx
  have hder1 : HasDerivAt (fun x ↦ exp (-x)) _ x :=
    (hasDerivAt_id' _).fun_neg.exp
  have hder2 : HasDerivAt (fun x ↦ (Ea - wa * exp (-x)) / (ga * x)) _ x :=
    (((hasDerivAt_id' _).fun_neg.exp.const_mul wa).const_sub Ea).fun_div ((hasDerivAt_id' _).const_mul ga) (by positivity)
  rw [hder1.deriv, hder2.deriv]
  field_simp
  ring

/-- When the coverage decays as exp(−t·ba·ga·ya/wa) and the temperature is the desorption energy divided by ga·ya, the heating rate is ba times the coverage. -/
theorem heating_rate_proportional_to_coverage (t Ea wa ga ba ya ths : ℝ) (ht : 0 < t) (hEa : 0 < Ea) (hwa : 0 < wa) (hga : 0 < ga)
    (hba : 0 < ba) (hya : 0 < ya) (eths : ths = exp ((-t) * ba * ga * ya / wa)) :
    deriv (fun t ↦ (Ea - wa * exp ((-t) * ba * ga * ya / wa)) / (ga * ya)) t = ba * ths := by
  subst eths
  have hder : HasDerivAt (fun t ↦ (Ea - wa * exp ((-t) * ba * ga * ya / wa)) / (ga * ya)) _ t :=
    (((((((hasDerivAt_id' _).fun_neg.mul_const ba).mul_const ga).mul_const ya).div_const wa).exp.const_mul wa).const_sub Ea).div_const (ga * ya)
  rw [hder.deriv]
  field_simp

/-- The derivative of K·exp(−y) − y with respect to y, taken at the stationary value ya, is −(1 + ya). -/
theorem linear_coefficient_at_stationary_energy_ratio (ya : ℝ) (hya : 0 < ya) :
    deriv (fun x ↦ ya * exp ya * exp (-x) - x) ya = -(1 + ya) := by
  have hder : HasDerivAt (fun x ↦ ya * exp ya * exp (-x) - x) _ ya :=
    ((hasDerivAt_id' _).fun_neg.exp.const_mul (ya * exp ya)).fun_sub (hasDerivAt_id' _)
  rw [hder.deriv]
  simp only [Real.exp_add, Real.exp_sub, Real.exp_neg]
  field_simp
  ring

end FirstOrderDesorptionWithCoverageControlled
